import Mathlib

/-!
# Cooling of a semiconductor wafer from its peak temperature

A wafer with a buried dopant layer cools from its peak temperature T_m, and the dopant diffuses less and less as the temperature T falls. For a linear ramp, the integral of the diffusivity over temperature can be rewritten as one over inverse temperature, which brings in the factor (T/T_m)² = 1/(1 + v)². Here v = T_m/T − 1, which is positive below the peak. The polynomials 1 − 2v and 1 − 2v + 3v² serve as approximations to this factor.

The last theorem concerns exponential cooling towards surroundings at a fixed temperature. There t is the time since cooling began, s is the time constant, and b is the initial cooling rate, counted positive. The temperature drop since the start is b·s·(1 − exp(−t/s)), where b·s is the initial temperature difference between wafer and surroundings.
-/

open Real

namespace CoolingOfASemiconductorWaferFrom

/-- The two-term approximation 1 − 2v to (T/T_m)², multiplied by (T_m/T)² = (1 + v)², gives exactly 1 − 3v² − 2v³. -/
theorem two_term_approximation_mul_one_add_sq (v : ℝ) (hv : 0 < v) :
    (1 - 2 * v) * (1 + v) ^ 2 = 1 - 3 * v ^ 2 - 2 * v ^ 3 := by
  ring

/-- The three-term approximation 1 − 2v + 3v² to (T/T_m)², multiplied by (T_m/T)² = (1 + v)², gives exactly 1 + 4v³ + 3v⁴. -/
theorem three_term_approximation_mul_one_add_sq (v : ℝ) (hv : 0 < v) :
    (1 - 2 * v + 3 * v ^ 2) * (1 + v) ^ 2 = 1 + 4 * v ^ 3 + 3 * v ^ 4 := by
  ring

/-- The derivative of the temperature drop b·s·(1 − exp(−t/s)) with respect to time t is the cooling rate b·exp(−t/s). -/
theorem deriv_temperature_drop_eq_exponential_cooling_rate (t s b : ℝ) (ht : 0 < t) (hs : 0 < s) (hb : 0 < b) :
    deriv (fun t ↦ b * s * (1 - exp ((-t) / s))) t = b * exp ((-t) / s) := by
  have hder : HasDerivAt (fun t ↦ b * s * (1 - exp ((-t) / s))) _ t :=
    (((hasDerivAt_id' _).fun_neg.div_const s).exp.const_sub 1).const_mul (b * s)
  rw [hder.deriv]
  field_simp

end CoolingOfASemiconductorWaferFrom
